import Mathlib

/-!
# Critical hole in the oxide film between two twisted silicon wafers

Two bonded silicon wafers, twisted about their common normal, are separated by an oxide film of thickness H. A cylindrical hole of radius r passes through the film and fills with silicon. Here s is the free energy per area of a Si/SiO₂ interface, equal on the flat faces and the hole's wall, and g is the free energy per area of the boundary between the two crystals, independent of r. Strain and line energies are neglected, volumes are conserved, and the film's area is very large. Relative to the closed film, the hole then has free energy ΔG(r) = 2πrHs − πr²(2s − g). For g < 2s its maximum lies at the critical radius r* = Hs/(2s − g). Omitting the boundary energy gives H/2 instead. The theorems are algebraic identities for these expressions, with H, s, g positive and g ≠ 2s.
-/

open Real

namespace CriticalHoleInTheOxideFilm

/-- At r = 2Hs/(2s − g), which for g < 2s is twice the critical radius, the wall term 2πrHs and the area term πr²(2s − g) cancel, so ΔG(r) = 0. -/
theorem hole_free_energy_zero_at_twice_critical_radius (H s g : ℝ) (hH : 0 < H) (hs : 0 < s) (hg : 0 < g) (hne : 2 * s - g ≠ 0) :
    2 * π * (2 * H * s / (2 * s - g)) * H * s - π * (2 * H * s / (2 * s - g)) ^ 2 * (2 * s - g) = 0 := by
  field_simp
  ring

/-- With r* = Hs/(2s − g), one has 1 − (H/2)/r* = g/(2s). For g < 2s, the radius H/2 obtained by omitting the boundary energy thus falls short of the critical radius by the fraction g/(2s). -/
theorem relative_error_of_critical_radius_without_boundary_energy (H s g : ℝ) (hH : 0 < H) (hs : 0 < s) (hg : 0 < g) (hne : H * s / (2 * s - g) ≠ 0)
    (hne1 : 2 * s - g ≠ 0) :
    1 - H / 2 / (H * s / (2 * s - g)) = g / (2 * s) := by
  field_simp
  ring

end CriticalHoleInTheOxideFilm
